import Mathlib

/-!
# The barrier-sum rule for dual-silicide contacts

Metals of work functions wa and wb contact the n-type and p-type regions of a semiconductor (gap eg, electron affinity ch); w is either work function. A charge-free layer (thickness δ, permittivity εᵢ) separates each metal from interface states of constant density D, neutral at depth f0 below the conduction band edge. The Fermi level lies in the gap; image-force lowering is neglected. With g = e²Dδ/εᵢ and yy = eδQₛ/εᵢ (e elementary charge, Qₛ space charge per area), Gauss's law gives the electron barrier b = w − ch − g(b − f0) − yy; the hole barrier is eg − b. Flat-band means Qₛ = 0. The pinning factor is s = 1/(1 + g). Where the n- and p-contact differ, s1, s2 are their pinning factors, f1, f2 their neutrality depths, and p1, p2 their dipole steps, subtracted from wa, wb. The theorems take all variables positive.
-/

open Real

namespace TheBarrierSumRuleForDual

/-- The electron barrier b = s(w − ch) + (1 − s)f0 − s·yy, with s = 1/(1 + g), satisfies the line-up equation b = w − ch − g(b − f0) − yy. -/
theorem pinned_barrier_solves_line_up_equation (w ch f0 g yy : ℝ) (hw : 0 < w) (hch : 0 < ch) (hf0 : 0 < f0) (hg : 0 < g) (hyy : 0 < yy) :
    (w - ch) / (1 + g) + (1 - 1 / (1 + g)) * f0 - yy / (1 + g) = w - ch - g * ((w - ch) / (1 + g) + (1 - 1 / (1 + g)) * f0 - yy / (1 + g) - f0) - yy := by
  field_simp
  ring

/-- The flat-band electron barrier s(w − ch) + (1 − s)f0 equals f0 plus s times the excess of the work function over ch + f0, the depth of the neutrality level below the semiconductor's vacuum level. -/
theorem flat_band_barrier_measured_from_neutrality_level (w ch f0 s : ℝ) (hw : 0 < w) (hch : 0 < ch) (hf0 : 0 < f0) (hs : 0 < s) :
    s * (w - ch) + (1 - s) * f0 = f0 + s * (w - (ch + f0)) := by
  ring

/-- For a common pinning factor and neutrality depth, the flat-band electron barrier of the n-contact and the flat-band hole barrier of the p-contact add up to eg − s(wb − wa). -/
theorem barrier_sum_rule (wa wb ch f0 eg s : ℝ) (hwa : 0 < wa) (hwb : 0 < wb) (hch : 0 < ch) (hf0 : 0 < f0)
    (heg : 0 < eg) (hs : 0 < s) :
    s * (wa - ch) + (1 - s) * f0 + (eg - s * (wb - ch) - (1 - s) * f0) = eg - s * (wb - wa) := by
  ring

/-- At fixed wa, ch and f0, the derivative of the n-contact's flat-band electron barrier with respect to the pinning factor s is −(ch + f0 − wa). -/
theorem electron_barrier_deriv_wrt_pinning_factor (wa ch f0 s : ℝ) (hwa : 0 < wa) (hch : 0 < ch) (hf0 : 0 < f0) (hs : 0 < s) :
    deriv (fun s ↦ s * (wa - ch) + (1 - s) * f0) s = -(ch + f0 - wa) := by
  have hder : HasDerivAt (fun s ↦ s * (wa - ch) + (1 - s) * f0) _ s :=
    ((hasDerivAt_id' _).mul_const (wa - ch)).fun_add (((hasDerivAt_id' _).const_sub 1).mul_const f0)
  rw [hder.deriv]
  ring

/-- At fixed wb, ch, f0 and eg, the derivative of the p-contact's flat-band hole barrier with respect to the pinning factor s is −(wb − (ch + f0)). -/
theorem hole_barrier_deriv_wrt_pinning_factor (wb ch f0 eg s : ℝ) (hwb : 0 < wb) (hch : 0 < ch) (hf0 : 0 < f0) (heg : 0 < eg)
    (hs : 0 < s) :
    deriv (fun s ↦ eg - s * (wb - ch) - (1 - s) * f0) s = -(wb - (ch + f0)) := by
  have hder : HasDerivAt (fun s ↦ eg - s * (wb - ch) - (1 - s) * f0) _ s :=
    (((hasDerivAt_id' _).mul_const (wb - ch)).const_sub eg).fun_sub (((hasDerivAt_id' _).const_sub 1).mul_const f0)
  rw [hder.deriv]
  ring

/-- When the contacts share s but have their own dipole steps and neutrality depths, the flat-band electron barrier of the n-contact and hole barrier of the p-contact add up to eg − s(wb − wa) − s(p1 − p2) + (1 − s)(f1 − f2). -/
theorem barrier_sum_with_dipole_steps_and_unequal_neutrality_depths (wa wb ch f1 f2 eg s p1 p2 : ℝ) (hwa : 0 < wa) (hwb : 0 < wb) (hch : 0 < ch)
    (hf1 : 0 < f1) (hf2 : 0 < f2) (heg : 0 < eg) (hs : 0 < s) (hp1 : 0 < p1) (hp2 : 0 < p2) :
    s * (wa - p1 - ch) + (1 - s) * f1 + (eg - s * (wb - p2 - ch) - (1 - s) * f2) = eg - s * (wb - wa) - s * (p1 - p2) + (1 - s) * (f1 - f2) := by
  ring

/-- When the contacts share f0, have no dipole steps and have their own pinning factors, the flat-band electron barrier of the n-contact and hole barrier of the p-contact add up to eg − ((s1 + s2)/2)(wb − wa) + (s1 − s2)((wa + wb)/2 − (ch + f0)). -/
theorem barrier_sum_with_unequal_pinning_factors (wa wb ch f0 eg s1 s2 : ℝ) (hwa : 0 < wa) (hwb : 0 < wb) (hch : 0 < ch) (hf0 : 0 < f0)
    (heg : 0 < eg) (hs1 : 0 < s1) (hs2 : 0 < s2) :
    s1 * (wa - ch) + (1 - s1) * f0 + (eg - s2 * (wb - ch) - (1 - s2) * f0) = eg - (s1 + s2) / 2 * (wb - wa) + (s1 - s2) * ((wa + wb) / 2 - (ch + f0)) := by
  ring

end TheBarrierSumRuleForDual
